import Mathlib

/-!
# Copper between its oxide and sulfide under sulfur dioxide

Copper, pure Cu₂O and pure Cu₂S are in contact with an ideal gas at fixed temperature T, with the SO₂ pressure set to p. The symbols go, gs and gg are the molar free energies of formation of Cu₂O, Cu₂S and SO₂ from solid Cu, O₂ gas and S₂ gas, divided by RT. Every gas is referred to the same pressure p°, chosen so low that go, gs, gg and y = ln(p/p°) are all positive.

With x = ln(p(O₂)/p°), pure copper oxidises above x = 2·go and turns to sulfide below x = y + gg − gs. Oxide and sulfide meet at x = 2·(y + go + gg − gs)/3. The copper activity a obeys 2·ln a = go − x/2 in equilibrium with the oxide and 2·ln a = gs + x − y − gg in equilibrium with the sulfide.
-/

open Real

namespace CopperBetweenItsOxideAndSulfide

/-- The oxidation limit of copper minus its sulfidation limit, both as values of ln(p(O₂)/p°), equals 2·go + gs − gg − y. -/
theorem metal_window_width (go gs gg y : ℝ) (hgo : 0 < go) (hgs : 0 < gs) (hgg : 0 < gg) (hy : 0 < y) :
    2 * go - (y + gg - gs) = 2 * go + gs - gg - y := by
  ring

/-- Where oxide and sulfide meet, the oxide equilibrium gives a logarithm of the copper activity equal to one sixth of 2·go + gs − gg − y. -/
theorem log_copper_activity_at_boundary_from_oxide (go gs gg y : ℝ) (hgo : 0 < go) (hgs : 0 < gs) (hgg : 0 < gg) (hy : 0 < y) :
    (go - (y + go + gg - gs) / 3) / 2 = (2 * go + gs - gg - y) / 6 := by
  ring

/-- Where oxide and sulfide meet, the sulfide equilibrium gives a logarithm of the copper activity equal to one sixth of 2·go + gs − gg − y. -/
theorem log_copper_activity_at_boundary_from_sulfide (go gs gg y : ℝ) (hgo : 0 < go) (hgs : 0 < gs) (hgg : 0 < gg) (hy : 0 < y) :
    (gs + 2 * (y + go + gg - gs) / 3 - y - gg) / 2 = (2 * go + gs - gg - y) / 6 := by
  ring

end CopperBetweenItsOxideAndSulfide
